import Mathlib

/-!
# Thinning of a SiO₂ mask by silicon adatoms that desorb or form SiO

Silicon adatoms appear on a flat SiO₂ mask at a constant flux Fs (atoms per area and time). Each independently either desorbs, at the rate a, or reacts, at the rate k, by Si + SiO₂ → 2 SiO. Both rates are independent of adatom density and oxide thickness. The SiO leaves at once, and capture by clusters is neglected. The steady adatom density is Fs/(a + k), and the reacting fraction is p = k/(k + a). With Os the volume per SiO₂ formula unit, the mask thins at the steady rate Fs·Os·p. The symbol b is a positive scale factor, and t is time.

In the last theorem, t is instead the thermal energy k_B·T, a and k are the constant Arrhenius prefactors of desorption and reaction, and Ea and Eb are their respective activation energies.
-/

open Real

namespace ThinningOfASioMaskBy

/-- For t > 0, the adatom density n(t) = Fs/(a + k)·(1 − exp(−(a + k)t)) satisfies the balance of arrivals and departures dn/dt = Fs − (a + k)·n. -/
theorem adatom_density_satisfies_rate_balance (Fs a k t : ℝ) (hFs : 0 < Fs) (ha : 0 < a) (hk : 0 < k) (ht : 0 < t) :
    deriv (fun t ↦ Fs / (a + k) * (1 - exp ((-(a + k)) * t))) t = Fs - (a + k) * Fs / (a + k) * (1 - exp ((-(a + k)) * t)) := by
  have hder : HasDerivAt (fun t ↦ Fs / (a + k) * (1 - exp ((-(a + k)) * t))) _ t :=
    (((hasDerivAt_id' _).const_mul (-(a + k))).exp.const_sub 1).const_mul (Fs / (a + k))
  rw [hder.deriv]
  field_simp
  ring

/-- At the steady density, the flux of desorbing adatoms plus the flux of SiO, two molecules per reaction, equals (1 + p)·Fs, the silicon supplied by the gas and the oxide together. -/
theorem steady_silicon_fluxes_balance (Fs a k : ℝ) (hFs : 0 < Fs) (ha : 0 < a) (hk : 0 < k) :
    a * Fs / (a + k) + 2 * k * Fs / (a + k) = (1 + k / (a + k)) * Fs := by
  field_simp
  ring

/-- The slow-reaction form Fs·Os·k/a of the thinning rate is 1 + k/a times the full steady rate Fs·Os·k/(k + a). -/
theorem slow_reaction_form_overestimates_thinning_rate (Fs a k Os : ℝ) (hFs : 0 < Fs) (ha : 0 < a) (hk : 0 < k) (hOs : 0 < Os) :
    Fs * Os * k / a / (Fs * Os * k / (k + a)) = 1 + k / a := by
  field_simp
  ring

/-- Multiplying the desorption rate and the reaction rate by the same positive factor b leaves the steady thinning rate unchanged. -/
theorem thinning_rate_invariant_under_common_rate_scaling (Fs a k Os b : ℝ) (hFs : 0 < Fs) (ha : 0 < a) (hk : 0 < k) (hOs : 0 < Os) (hb : 0 < b) :
    Fs * Os * b * k / (b * k + b * a) = Fs * Os * k / (k + a) := by
  field_simp

/-- With the desorption rate a·exp(−Ea/t) and the reaction rate k·exp(−Eb/t), where t = k_B·T, the fraction p of adatoms that react has the apparent activation energy t²·d(ln p)/dt = (1 − p)·(Eb − Ea). -/
theorem apparent_activation_energy_of_reacting_fraction (a k t Ea Eb : ℝ) (ha : 0 < a) (hk : 0 < k) (ht : 0 < t) (hEa : 0 < Ea) (hEb : 0 < Eb) :
    t ^ 2 * deriv (fun t ↦ log (k * exp ((-Eb) / t) / (k * exp ((-Eb) / t) + a * exp ((-Ea) / t)))) t = (1 - k * exp ((-Eb) / t) / (k * exp ((-Eb) / t) + a * exp ((-Ea) / t))) * (Eb - Ea) := by
  have hder : HasDerivAt (fun t ↦ log (k * exp ((-Eb) / t) / (k * exp ((-Eb) / t) + a * exp ((-Ea) / t)))) _ t :=
    ((((hasDerivAt_const _ (-Eb)).fun_div (hasDerivAt_id' _) (by positivity)).exp.const_mul k).fun_div ((((hasDerivAt_const _ (-Eb)).fun_div (hasDerivAt_id' _) (by positivity)).exp.const_mul k).fun_add (((hasDerivAt_const _ (-Ea)).fun_div (hasDerivAt_id' _) (by positivity)).exp.const_mul a)) (by positivity)).log (by positivity)
  rw [hder.deriv]
  field_simp
  ring

end ThinningOfASioMaskBy
